import Mathlib

/-!
# Threshold temperature for the growth of a vapour cavity in a melt evaporating into vacuum

A melt evaporates freely into vacuum. Its surface, at temperature T_s with saturation pressure p_s, feels the recoil pressure p_s/2. A spherical vapour cavity of radius a at depth d grows above the wall temperature T_c where p(T_c) = P = p_s/2 + B, with static load B = ρgd + 2γ/a (density ρ, gravity g, surface tension γ). The saturation pressure is p(T) = p₀·exp[−(L/k)(1/T − 1/T₀)], with constant evaporation energy L per atom and Boltzmann constant k.

For the relative superheat θ = (T_c − T_s)/T_s, the symbols are l = L/(kT_s), Q = B/p_s and y = ln(P/p_s). In the inverted saturation law, l = L/k, b = 1/T₀ and z = ln(P/p₀). In the surface-temperature theorem, x = kT_s/L and pressures are in units of p₀·exp[L/(kT₀)]: b is B, exp(−1/x) is p_s, and −1/log(exp(−1/x)/2 + b) is kT_c/L.
-/

open Real

namespace ThresholdTemperatureForTheGrowthOf

/-- At Q = 0, the derivative of the relative superheat θ = ln(1/2 + Q)/(l − ln(1/2 + Q)) with respect to the reduced static load Q is 2l/(l + ln 2)², where l = L/(kT_s). -/
theorem superheat_slope_at_zero_static_load (l : ℝ) (hl : 0 < l) (hne : l - log (1 / 2 + 0) ≠ 0) (hne1 : (l + log 2) ^ 2 ≠ 0) :
    deriv (fun Q ↦ log (1 / 2 + Q) / (l - log (1 / 2 + Q))) 0 = 2 * l / (l + log 2) ^ 2 := by
  have hder : HasDerivAt (fun Q ↦ log (1 / 2 + Q) / (l - log (1 / 2 + Q))) _ 0 :=
    (((hasDerivAt_id' _).const_add (1 / 2)).log (by positivity)).fun_div ((((hasDerivAt_id' _).const_add (1 / 2)).log (by positivity)).const_sub l) (by positivity)
  rw [hder.deriv]
  simp
  ring

/-- For y = ln(P/p_s) positive and different from l = L/(kT_s), the derivative of the relative superheat θ = y/(l − y) with respect to y is l/(l − y)². -/
theorem superheat_deriv_wrt_log_load (y l : ℝ) (hy : 0 < y) (hl : 0 < l) (hne : l - y ≠ 0) (hne1 : (l - y) ^ 2 ≠ 0) :
    deriv (fun y ↦ y / (l - y)) y = l / (l - y) ^ 2 := by
  have hder : HasDerivAt (fun y ↦ y / (l - y)) _ y :=
    (hasDerivAt_id' _).fun_div ((hasDerivAt_id' _).const_sub l) hne
  rw [hder.deriv]
  ring

/-- For z = ln(P/p₀) > 0 and b − z/l ≠ 0, the inverted saturation law T = 1/(b − z/l) has the derivative T²/l with respect to z. With l = L/k, this reads dT/d ln P = kT²/L. -/
theorem saturation_temperature_deriv_wrt_log_pressure (l b z : ℝ) (hl : 0 < l) (hb : 0 < b) (hz : 0 < z) (hne : b - z / l ≠ 0) :
    deriv (fun z ↦ 1 / (b - z / l)) z = (1 / (b - z / l)) ^ 2 / l := by
  have hder : HasDerivAt (fun z ↦ 1 / (b - z / l)) _ z :=
    (hasDerivAt_const _ 1).fun_div (((hasDerivAt_id' _).div_const l).const_sub b) hne
  rw [hder.deriv]
  field_simp
  ring

/-- At fixed positive static load b, and where the logarithm of the reduced total load is nonzero, the derivative of the threshold temperature with respect to the surface temperature is dT_c/dT_s = (p_s/(2P))·(T_c/T_s)², written here in the reduced variables x and b. -/
theorem threshold_temperature_deriv_wrt_surface_temperature (x b : ℝ) (hx : 0 < x) (hb : 0 < b) (hne : log (exp ((-1) / x) / 2 + b) ≠ 0)
    (hne1 : (x * log (exp ((-1) / x) / 2 + b)) ^ 2 ≠ 0) :
    deriv (fun x ↦ (-1) / log (exp ((-1) / x) / 2 + b)) x = exp ((-1) / x) / 2 / (exp ((-1) / x) / 2 + b) / (x * log (exp ((-1) / x) / 2 + b)) ^ 2 := by
  have hder : HasDerivAt (fun x ↦ (-1) / log (exp ((-1) / x) / 2 + b)) _ x :=
    (hasDerivAt_const _ (-1)).fun_div (((((hasDerivAt_const _ (-1)).fun_div (hasDerivAt_id' _) (by positivity)).exp.div_const 2).add_const b).log (by positivity)) hne
  rw [hder.deriv]
  ring

end ThresholdTemperatureForTheGrowthOf
